import Mathlib

/-!
# Residual stress and birefringence in a cooled glass cylinder

A long, homogeneous, isotropic glass cylinder of radius Rc cools everywhere at the rate qc > 0 while it changes at one instant from stress-free to linear elastic. It then reaches the uniform temperature T0 without external load. Ts is the surface temperature at freezing, r the distance from the axis, Dh the thermal diffusivity, al the expansion coefficient, Ym Young's modulus and nu Poisson's ratio.

Far from the ends, sr, st and sz are the radial, hoop and axial stresses, tension positive, with ks = al·Ym·qc/(8·Dh·(1 − nu)) and Sd = −ks·r². For axial light, nphi and nrad are the indices for hoop and radial polarisation, n0 is the unstressed index, and C1 and C2 are the index changes per unit stress along and across the polarisation. In a thin slice cut perpendicular to the axis, with zero mean axial stress, srp and stp are the thickness-averaged radial and hoop stresses.
-/

open Real

namespace ResidualStressAndBirefringenceInA

/-- For the parabolic temperature profile at freezing, the temperature change from freezing to the final uniform state has the radial derivative qc·r/(2·Dh). -/
theorem temperature_change_radial_derivative (r Rc qc Dh Ts T0 : ℝ) (hr : 0 < r) (hRc : 0 < Rc) (hqc : 0 < qc) (hDh : 0 < Dh)
    (hTs : 0 < Ts) (hT0 : 0 < T0) :
    deriv (fun r ↦ T0 - (Ts + qc * (Rc ^ 2 - r ^ 2) / (4 * Dh))) r = qc * r / (2 * Dh) := by
  have hder : HasDerivAt (fun r ↦ T0 - (Ts + qc * (Rc ^ 2 - r ^ 2) / (4 * Dh))) _ r :=
    ((((((hasDerivAt_id' _).fun_pow 2).const_sub (Rc ^ 2)).const_mul qc).div_const (4 * Dh)).const_add Ts).const_sub T0
  rw [hder.deriv]
  ring

/-- The given hoop and radial stresses of the long cylinder differ by −ks·r². -/
theorem hoop_sub_radial_stress_eq (r Rc qc Dh al Ym nu ks Sd sr st : ℝ) (hr : 0 < r) (hRc : 0 < Rc) (hqc : 0 < qc)
    (hDh : 0 < Dh) (hal : 0 < al) (hYm : 0 < Ym) (hnu : 0 < nu) (hne : 8 * Dh * (1 - nu) ≠ 0)
    (eks : ks = al * Ym * qc / (8 * Dh * (1 - nu))) (eSd : Sd = (-ks) * r ^ 2)
    (esr : sr = ks * (Rc ^ 2 - r ^ 2) / 2) (est : st = ks * (Rc ^ 2 - 3 * r ^ 2) / 2) :
    st - sr = Sd := by
  subst est esr eSd eks
  ring

/-- The given stresses of the long cylinder satisfy radial equilibrium: the radial derivative of the radial stress equals the hoop stress minus the radial stress, divided by r. -/
theorem radial_equilibrium_long_cylinder (r Rc qc Dh al Ym nu ks sr st : ℝ) (hr : 0 < r) (hRc : 0 < Rc) (hqc : 0 < qc)
    (hDh : 0 < Dh) (hal : 0 < al) (hYm : 0 < Ym) (hnu : 0 < nu) (hne : 8 * Dh * (1 - nu) ≠ 0)
    (eks : ks = al * Ym * qc / (8 * Dh * (1 - nu))) (esr : sr = ks * (Rc ^ 2 - r ^ 2) / 2)
    (est : st = ks * (Rc ^ 2 - 3 * r ^ 2) / 2) :
    deriv (fun r ↦ al * Ym * qc / (8 * Dh * (1 - nu)) * (Rc ^ 2 - r ^ 2) / 2) r = (st - sr) / r := by
  subst est esr eks
  have hder : HasDerivAt (fun r ↦ al * Ym * qc / (8 * Dh * (1 - nu)) * (Rc ^ 2 - r ^ 2) / 2) _ r :=
    ((((hasDerivAt_id' _).fun_pow 2).const_sub (Rc ^ 2)).const_mul (al * Ym * qc / (8 * Dh * (1 - nu)))).div_const 2
  rw [hder.deriv]
  field_simp
  ring

/-- With the linear stress-optic law and the given stresses of the long cylinder, the index for hoop polarisation minus that for radial polarisation is −(C1 − C2)·al·Ym·qc·r²/(8·Dh·(1 − nu)). -/
theorem axial_light_birefringence_eq (r Rc qc Dh al Ym nu n0 C1 C2 ks sr st sz nphi nrad : ℝ) (hr : 0 < r) (hRc : 0 < Rc)
    (hqc : 0 < qc) (hDh : 0 < Dh) (hal : 0 < al) (hYm : 0 < Ym) (hnu : 0 < nu) (hn0 : 0 < n0)
    (hC1 : 0 < C1) (hC2 : 0 < C2) (hne : 8 * Dh * (1 - nu) ≠ 0)
    (eks : ks = al * Ym * qc / (8 * Dh * (1 - nu))) (esr : sr = ks * (Rc ^ 2 - r ^ 2) / 2)
    (est : st = ks * (Rc ^ 2 - 3 * r ^ 2) / 2) (esz : sz = ks * (Rc ^ 2 - 2 * r ^ 2))
    (enphi : nphi = n0 + C1 * st + C2 * (sr + sz))
    (enrad : nrad = n0 + C1 * sr + C2 * (st + sz)) :
    nphi - nrad = (-(C1 - C2)) * al * Ym * qc * r ^ 2 / (8 * Dh * (1 - nu)) := by
  subst enrad enphi esz est esr eks
  ring

/-- In-plane stresses equal to 1 − nu times those of the long cylinder satisfy radial equilibrium in the thin slice. -/
theorem radial_equilibrium_thin_slice (r Rc qc Dh al Ym nu ks sr srp st stp : ℝ) (hr : 0 < r) (hRc : 0 < Rc) (hqc : 0 < qc)
    (hDh : 0 < Dh) (hal : 0 < al) (hYm : 0 < Ym) (hnu : 0 < nu) (hne : 8 * Dh * (1 - nu) ≠ 0)
    (eks : ks = al * Ym * qc / (8 * Dh * (1 - nu))) (esr : sr = ks * (Rc ^ 2 - r ^ 2) / 2)
    (esrp : srp = (1 - nu) * sr) (est : st = ks * (Rc ^ 2 - 3 * r ^ 2) / 2)
    (estp : stp = (1 - nu) * st) :
    deriv (fun r ↦ (1 - nu) * (al * Ym * qc / (8 * Dh * (1 - nu)) * (Rc ^ 2 - r ^ 2) / 2)) r = (stp - srp) / r := by
  subst estp est esrp esr eks
  have hder : HasDerivAt (fun r ↦ (1 - nu) * (al * Ym * qc / (8 * Dh * (1 - nu)) * (Rc ^ 2 - r ^ 2) / 2)) _ r :=
    (((((hasDerivAt_id' _).fun_pow 2).const_sub (Rc ^ 2)).const_mul (al * Ym * qc / (8 * Dh * (1 - nu)))).div_const 2).const_mul (1 - nu)
  rw [hder.deriv]
  field_simp
  ring

/-- With in-plane stresses equal to 1 − nu times those of the long cylinder, the hoop stress minus the radial stress in the slice is −al·Ym·qc·r²/(8·Dh). -/
theorem slice_hoop_sub_radial_stress_eq (r Rc qc Dh al Ym nu ks sr srp st stp : ℝ) (hr : 0 < r) (hRc : 0 < Rc) (hqc : 0 < qc)
    (hDh : 0 < Dh) (hal : 0 < al) (hYm : 0 < Ym) (hnu : 0 < nu) (hne : 8 * Dh * (1 - nu) ≠ 0)
    (eks : ks = al * Ym * qc / (8 * Dh * (1 - nu))) (esr : sr = ks * (Rc ^ 2 - r ^ 2) / 2)
    (esrp : srp = (1 - nu) * sr) (est : st = ks * (Rc ^ 2 - 3 * r ^ 2) / 2)
    (estp : stp = (1 - nu) * st) :
    stp - srp = (-al) * Ym * qc * r ^ 2 / (8 * Dh) := by
  subst estp est esrp esr eks
  grind

end ResidualStressAndBirefringenceInA
